import Mathlib

/-!
# Derivatives of the angular weight, radial weight and cutoff of the Tersoff potential

In the Tersoff potential, the bond order of a bond i→j depends on a sum over the other neighbours k of atom i. Each contributes the product of a cutoff f_c, an angular weight g and a radial weight w, whose derivatives enter the forces. The variable ys is each function's argument.

In g = 1 + cs²/ds² − cs²/(ds² + (ys − hs)²), ys is the cosine of the angle between bonds i→j and i→k; cs and ds are positive parameters, and hs is where g is minimal.

In w = exp(ks³·ys³), ys is the bond-length difference r_ij − r_ik, and ks is a positive inverse length.

In f_c, ys is an interatomic distance. The cutoff falls from 1 to 0 as 1/2 − sin(π(ys − rs)/(2·Ds))/2 between rs − Ds and rs + Ds; rs is this region's central radius and Ds its half-width.
-/

open Real

namespace DerivativesOfTheAngularWeightRadial

/-- For a positive bond-angle cosine ys, the derivative of the angular weight g with respect to ys is 2·cs²·(ys − hs)/(ds² + (ys − hs)²)². -/
theorem angular_weight_derivative (cs ds ys hs : ℝ) (hcs : 0 < cs) (hds : 0 < ds) (hys : 0 < ys)
    (hne : ds ^ 2 + (ys - hs) ^ 2 ≠ 0) (hne1 : (ds ^ 2 + (ys - hs) ^ 2) ^ 2 ≠ 0) :
    deriv (fun ys ↦ 1 + cs ^ 2 / ds ^ 2 - cs ^ 2 / (ds ^ 2 + (ys - hs) ^ 2)) ys = 2 * cs ^ 2 * (ys - hs) / (ds ^ 2 + (ys - hs) ^ 2) ^ 2 := by
  have hder : HasDerivAt (fun ys ↦ 1 + cs ^ 2 / ds ^ 2 - cs ^ 2 / (ds ^ 2 + (ys - hs) ^ 2)) _ ys :=
    ((hasDerivAt_const _ (cs ^ 2)).fun_div ((((hasDerivAt_id' _).sub_const hs).fun_pow 2).const_add (ds ^ 2)) hne).const_sub (1 + cs ^ 2 / ds ^ 2)
  rw [hder.deriv]
  ring

/-- For a positive bond-length difference ys, the derivative of the radial weight w = exp(ks³·ys³) with respect to ys is 3·ks³·ys² times w itself. -/
theorem radial_weight_derivative (ks ys : ℝ) (hks : 0 < ks) (hys : 0 < ys) :
    deriv (fun ys ↦ exp (ks ^ 3 * ys ^ 3)) ys = 3 * ks ^ 3 * ys ^ 2 * exp (ks ^ 3 * ys ^ 3) := by
  have hder : HasDerivAt (fun ys ↦ exp (ks ^ 3 * ys ^ 3)) _ ys :=
    (((hasDerivAt_id' _).fun_pow 3).const_mul (ks ^ 3)).exp
  rw [hder.deriv]
  ring

/-- The expression 1/2 − sin(π(ys − rs)/(2·Ds))/2, which gives the cutoff in its transition region, has the derivative −(π/(4·Ds))·cos(π(ys − rs)/(2·Ds)) with respect to the distance ys > 0. -/
theorem cutoff_transition_derivative (Ds rs ys : ℝ) (hDs : 0 < Ds) (hrs : 0 < rs) (hys : 0 < ys) :
    deriv (fun ys ↦ 1 / 2 - sin (π * (ys - rs) / (2 * Ds)) / 2) ys = (-π) / (4 * Ds) * cos (π * (ys - rs) / (2 * Ds)) := by
  have hder : HasDerivAt (fun ys ↦ 1 / 2 - sin (π * (ys - rs) / (2 * Ds)) / 2) _ ys :=
    (((((hasDerivAt_id' _).sub_const rs).const_mul π).div_const (2 * Ds)).sin.div_const 2).const_sub (1 / 2)
  rw [hder.deriv]
  ring

end DerivativesOfTheAngularWeightRadial
